import Mathlib

/-!
# Bending of a resist line with softened sidewalls

A long resist line stands clamped on a rigid base, with liquid in the gap on one side. The pressure on the opposite side exceeds that in the liquid by p, uniformly over the line height L. D is the line's bending stiffness per unit length of line. For linear elasticity, small slopes and no shear deflection, the deflection toward the gap at height z above the base is p/(6D)·(L³z + ((L − z)⁴ − L⁴)/4).

The liquid softens a layer of equal thickness on each sidewall, and s is the fraction of the line width taken up by the two layers together. Before softening, when the modulus is uniform, these layers supply the share 1 − (1 − s)³ of the line's bending stiffness and the share s of its stiffness against vertical stretching.
-/

open Real

namespace BendingOfAResistLineWith

/-- At the top of the line, z = L, the deflection formula gives pL⁴/(8D). -/
theorem tip_deflection_under_uniform_pressure (p L D : ℝ) (hp : 0 < p) (hL : 0 < L) (hD : 0 < D) :
    p / (6 * D) * (L ^ 3 * L + ((L - L) ^ 4 - L ^ 4) / 4) = p * L ^ 4 / (8 * D) := by
  ring

/-- The derivative of the deflection with respect to the height z, taken at the top of the line, is pL³/(6D). -/
theorem tip_slope_under_uniform_pressure (p L D : ℝ) (hp : 0 < p) (hL : 0 < L) (hD : 0 < D) :
    deriv (fun z ↦ p / (6 * D) * (L ^ 3 * z + ((L - z) ^ 4 - L ^ 4) / 4)) L = p * L ^ 3 / (6 * D) := by
  have hder : HasDerivAt (fun z ↦ p / (6 * D) * (L ^ 3 * z + ((L - z) ^ 4 - L ^ 4) / 4)) _ L :=
    (((hasDerivAt_id' _).const_mul (L ^ 3)).fun_add (((((hasDerivAt_id' _).const_sub L).fun_pow 4).sub_const (L ^ 4)).div_const 4)).const_mul (p / (6 * D))
  rw [hder.deriv]
  ring

/-- The sidewall layers' share of the bending stiffness minus their share of the stretching stiffness, both before softening, equals s(1 − s)(2 − s). -/
theorem bending_share_sub_stretching_share (s : ℝ) (hs : 0 < s) :
    1 - (1 - s) ^ 3 - s = s * (1 - s) * (2 - s) := by
  ring

end BendingOfAResistLineWith
